import Mathlib

/-!
# Sensitivity of parallel CO desorption to its rate constants

Carbon monoxide desorbs at constant temperature from several types of surface site on a platinum film. Each site type i empties by a first-order step with rate constant kᵢ, without readsorption or exchange between site types, and all types hold equally many molecules at the start. The rate constants lie near a common value k₀, and the relative deviation of a site type is kᵢ/k₀ − 1.

The symbols a, b and c are the relative deviations of three site types. In the theorem with exponentials there are four site types, and x and y are the relative deviations of two of them. The symbol tau is k₀t, the time t since the start multiplied by k₀. All these quantities are taken as positive.
-/

open Real

namespace SensitivityOfParallelCoDesorptionTo

/-- The derivative of the product of three relative deviations with respect to one of them, a, equals a quadratic expression in a. Its coefficients are built from the sum of the three deviations and the sum of their squares. -/
theorem deriv_deviation_product_eq_power_sum_form (a b c : ℝ) (ha : 0 < a) (hb : 0 < b) (hc : 0 < c) :
    deriv (fun a ↦ a * b * c) a = ((a + b + c) ^ 2 - (a ^ 2 + b ^ 2 + c ^ 2)) / 2 - (a + b + c) * a + a ^ 2 := by
  have hder : HasDerivAt (fun a ↦ a * b * c) _ a :=
    ((hasDerivAt_id' _).mul_const b).mul_const c
  rw [hder.deriv]
  ring

/-- Two of the four site types together contribute (exp(−tau(1 + x)) + exp(−tau(1 + y)))/4 to the fraction of the initial CO still on the film. The derivative of this contribution with respect to the relative deviation x is −(tau/4) exp(−tau(1 + x)). -/
theorem deriv_two_site_fraction_wrt_rate_deviation (tau x y : ℝ) (htau : 0 < tau) (hx : 0 < x) (hy : 0 < y) :
    deriv (fun x ↦ (exp ((-tau) * (1 + x)) + exp ((-tau) * (1 + y))) / 4) x = (-(tau / 4)) * exp ((-tau) * (1 + x)) := by
  have hder : HasDerivAt (fun x ↦ (exp ((-tau) * (1 + x)) + exp ((-tau) * (1 + y))) / 4) _ x :=
    ((((hasDerivAt_id' _).const_add 1).const_mul (-tau)).exp.add_const (exp ((-tau) * (1 + y)))).div_const 4
  rw [hder.deriv]
  ring

end SensitivityOfParallelCoDesorptionTo
